import Mathlib

/-!
# Onsager's model of a polar fluid: local field, torque and mean field

A polarisable point dipole sits at the centre of an empty sphere (radius a, the volume per molecule) in a continuum of relative permittivity e, under a static field E0. With polarisability α, x = α/(4πε₀a³). All dipole moments are divided by 4πε₀a³. Components along and across the applied field are mx, my (permanent moment), mtx, mty (total moment) and Fx, Fy (local field on the molecule).

The local field is the cavity field, g = 3e/(2e+1) times the applied field, plus the reaction field, fr = 2(e−1)/(2e+1) times the total moment. Further, den = 1 − x·fr, assumed nonzero, and Gf = g/den. Matching the continuum's polarisation makes the mean total moment (e−1)·E0/3.

ei is the permittivity without permanent moments, xi = (ei−1)/(ei+2) is the Clausius–Mossotti value of x, and deni is den at x = xi.
-/

open Real

namespace OnsagerSModelOfAPolar

/-- Along the applied field, the total moment mtx = (mx + x·g·E0)/den equals the permanent moment mx plus the moment x·Fx induced by the local field. -/
theorem total_moment_along_field_is_self_consistent (e E0 mx x fr g den mtx Fx : ℝ) (he : 0 < e) (hE0 : 0 < E0) (hmx : 0 < mx) (hx : 0 < x)
    (hne : den ≠ 0) (efr : fr = 2 * (e - 1) / (2 * e + 1)) (eg : g = 3 * e / (2 * e + 1))
    (eden : den = 1 - x * fr) (emtx : mtx = (mx + x * g * E0) / den)
    (eFx : Fx = g * E0 + fr * mtx) :
    mx + x * Fx = mtx := by
  subst eFx emtx eden eg efr
  grind

/-- Across the applied field, the total moment mty = my/den equals the permanent moment my plus the moment x·Fy induced by the reaction field. -/
theorem total_moment_across_field_is_self_consistent (e my x fr den mty Fy : ℝ) (he : 0 < e) (hmy : 0 < my) (hx : 0 < x) (hne : den ≠ 0)
    (efr : fr = 2 * (e - 1) / (2 * e + 1)) (eden : den = 1 - x * fr) (emty : mty = my / den)
    (eFy : Fy = fr * mty) :
    my + x * Fy = mty := by
  subst eFy emty eden efr
  grind

/-- The component of the local field along the applied field is Gf·E0 plus the term fr·mx/den due to the permanent moment. -/
theorem local_field_in_terms_of_permanent_moment (e E0 mx x fr g den mtx Fx Gf : ℝ) (he : 0 < e) (hE0 : 0 < E0) (hmx : 0 < mx)
    (hx : 0 < x) (hne : den ≠ 0) (efr : fr = 2 * (e - 1) / (2 * e + 1))
    (eg : g = 3 * e / (2 * e + 1)) (eden : den = 1 - x * fr)
    (emtx : mtx = (mx + x * g * E0) / den) (eFx : Fx = g * E0 + fr * mtx)
    (eGf : Gf = g / den) :
    Fx = Gf * E0 + fr * mx / den := by
  subst eGf eFx emtx eden eg efr
  grind

/-- The cross product of total moment and local field, which is the torque divided by 4πε₀a³, equals −Gf·my·E0. This is the cross product of the permanent moment with Gf times the applied field. -/
theorem torque_equals_permanent_moment_cross_scaled_field (e E0 mx my x fr g den mtx Fx mty Fy Gf : ℝ) (he : 0 < e) (hE0 : 0 < E0) (hmx : 0 < mx)
    (hmy : 0 < my) (hx : 0 < x) (hne : den ≠ 0) (efr : fr = 2 * (e - 1) / (2 * e + 1))
    (eg : g = 3 * e / (2 * e + 1)) (eden : den = 1 - x * fr)
    (emtx : mtx = (mx + x * g * E0) / den) (eFx : Fx = g * E0 + fr * mtx)
    (emty : mty = my / den) (eFy : Fy = fr * mty) (eGf : Gf = g / den) :
    mtx * Fy - mty * Fx = (-Gf) * my * E0 := by
  subst eGf eFy emty eFx emtx eden eg efr
  ring

/-- The susceptibility e − 1 minus the induced contribution 3·x·Gf, multiplied by den·(2e+1), equals (e−1)(2e+1) − x(2e+1)(e+2). -/
theorem susceptibility_minus_induced_part_cleared_of_denominators (e x fr den g Gf : ℝ) (he : 0 < e) (hx : 0 < x) (hne : den ≠ 0)
    (efr : fr = 2 * (e - 1) / (2 * e + 1)) (eden : den = 1 - x * fr)
    (eg : g = 3 * e / (2 * e + 1)) (eGf : Gf = g / den) :
    (e - 1 - 3 * x * Gf) * den * (2 * e + 1) = (e - 1) * (2 * e + 1) - x * (2 * e + 1) * (e + 2) := by
  subst eGf eg eden efr
  grind

/-- With the Clausius–Mossotti value xi for the polarisability parameter, the denominator 1 − xi·fr equals 3(2e+ei)/((2e+1)(ei+2)). -/
theorem reaction_denominator_at_clausius_mossotti_value (e ei fr xi deni : ℝ) (he : 0 < e) (hei : 0 < ei) (efr : fr = 2 * (e - 1) / (2 * e + 1))
    (exi : xi = (ei - 1) / (ei + 2)) (edeni : deni = 1 - xi * fr) :
    deni = 3 * (2 * e + ei) / ((2 * e + 1) * (ei + 2)) := by
  subst edeni exi efr
  field_simp
  ring

/-- The mean local field per unit applied field, made up of the cavity part g and the mean reaction part fr·(e−1)/3, equals (9e + 2(e−1)²)/(3(2e+1)). -/
theorem mean_local_field_factor_as_single_fraction (e fr g : ℝ) (he : 0 < e) (efr : fr = 2 * (e - 1) / (2 * e + 1))
    (eg : g = 3 * e / (2 * e + 1)) :
    g + fr * (e - 1) / 3 = (9 * e + 2 * (e - 1) ^ 2) / (3 * (2 * e + 1)) := by
  subst eg efr
  field_simp
  ring

/-- The mean local field per unit applied field, g + fr·(e−1)/3, equals the Lorentz factor (e+2)/3. -/
theorem mean_local_field_factor_is_lorentz_factor (e fr g : ℝ) (he : 0 < e) (efr : fr = 2 * (e - 1) / (2 * e + 1))
    (eg : g = 3 * e / (2 * e + 1)) :
    g + fr * (e - 1) / 3 = (e + 2) / 3 := by
  subst eg efr
  field_simp
  ring

end OnsagerSModelOfAPolar
